import Mathlib

/-!
# Voltage demand of a thyristor clamp with a rounded holding point

A thyristor clamp connects a pin to ground. The pin is fed from a constant supply through a series resistance Rr and an inductance. The clamp voltage V is a function of the clamp current y. The voltage demand g(y) = V(y) + Rr·y is the clamp voltage plus the drop across the resistance; in a steady state it equals the supply voltage.

Jh is the holding current and Vm is the holding voltage, V(Jh) = Vm. The falling branch of the characteristic is assumed to end in a rounded minimum, V(y) = Vm + a·(y − Jh)²/2 for Jh − Rr/a ≤ y ≤ Jh, where a is the second derivative d²V/dy² on this piece. The parameters a, Rr, Vm and Jh are positive. The theorems concern the resulting quadratic expression g(y) = Vm + a·(y − Jh)²/2 + Rr·y.
-/

open Real

namespace VoltageDemandOfAThyristorClamp

/-- The derivative of the quadratic voltage demand with respect to the current vanishes at the current Jh − Rr/a. -/
theorem voltage_demand_stationary_below_holding_current (a Rr Vm Jh : ℝ) (ha : 0 < a) (hRr : 0 < Rr) (hVm : 0 < Vm) (hJh : 0 < Jh) :
    deriv (fun y ↦ Vm + a * (y - Jh) ^ 2 / 2 + Rr * y) (Jh - Rr / a) = 0 := by
  have hder : HasDerivAt (fun y ↦ Vm + a * (y - Jh) ^ 2 / 2 + Rr * y) _ (Jh - Rr / a) :=
    ((((((hasDerivAt_id' _).sub_const Jh).fun_pow 2).const_mul a).div_const 2).const_add Vm).fun_add ((hasDerivAt_id' _).const_mul Rr)
  rw [hder.deriv]
  grind

/-- At the current Jh − Rr/a, the voltage demand equals its value at the holding point, Vm + Rr·Jh, minus Rr²/(2a). -/
theorem voltage_demand_at_stationary_current (a Rr Vm Jh : ℝ) (ha : 0 < a) (hRr : 0 < Rr) (hVm : 0 < Vm) (hJh : 0 < Jh) :
    Vm + a * (Jh - Rr / a - Jh) ^ 2 / 2 + Rr * (Jh - Rr / a) = Vm + Rr * Jh - Rr ^ 2 / (2 * a) := by
  field_simp
  ring

end VoltageDemandOfAThyristorClamp
